import Mathlib

/-!
# Capillary pressure and work of adhesion of wettable plates

Two rigid, smooth, parallel plates are in equilibrium with an ideal vapour. Their gap, of width d, is empty or filled with a pure incompressible liquid. Edge energies and direct plate forces are omitted; interfacial energies depend on neither gap nor humidity.

Here hs is the relative humidity, P0 the total gas pressure, rt the gas constant times temperature, vm the liquid's molar volume, and gc = γ cos θ, the surface tension times the cosine of the contact angle. The solid–liquid energy per area is gsl; by Young's equation the solid–vapour one is gsl + gc. The attractive capillary pressure ps is P0 minus the liquid pressure, which equal chemical potentials fix at P0 + rt·ln(hs)/vm. The attraction ends at the critical gap ds. Measured values give the molar volume rt·ln(1/hs)/ps and the work of separation per area ps·ds; their logarithmic derivatives enter error propagation.
-/

open Real

namespace CapillaryPressureAndWorkOfAdhesion

/-- Per area, the grand potential of the filled gap, with liquid at pressure P0 − ps, minus that of the empty gap equals ps·d − 2·gc. -/
theorem grand_potential_filled_minus_empty (gc gsl d P0 ps : ℝ) (hgc : 0 < gc) (hgsl : 0 < gsl) (hd : 0 < d) (hP0 : 0 < P0)
    (hps : 0 < ps) :
    2 * gsl - (P0 - ps) * d - (2 * (gsl + gc) - P0 * d) = ps * d - 2 * gc := by
  ring

/-- With the liquid at pressure P0 + rt·ln(hs)/vm, the derivative of the filled-minus-empty grand potential per area with respect to the gap width d is rt·ln(1/hs)/vm. -/
theorem gap_derivative_of_grand_potential_difference (rt vm gc gsl d P0 hs : ℝ) (hrt : 0 < rt) (hvm : 0 < vm) (hgc : 0 < gc) (hgsl : 0 < gsl)
    (hd : 0 < d) (hP0 : 0 < P0) (hhs : 0 < hs) :
    deriv (fun d ↦ 2 * gsl - (P0 + rt * log hs / vm) * d - (2 * (gsl + gc) - P0 * d)) d = rt * log (1 / hs) / vm := by
  have hder : HasDerivAt (fun d ↦ 2 * gsl - (P0 + rt * log hs / vm) * d - (2 * (gsl + gc) - P0 * d)) _ d :=
    (((hasDerivAt_id' _).const_mul (P0 + rt * log hs / vm)).const_sub (2 * gsl)).fun_sub (((hasDerivAt_id' _).const_mul P0).const_sub (2 * (gsl + gc)))
  rw [hder.deriv]
  simp
  ring

/-- For hs ≠ 1, the capillary pressure rt·ln(1/hs)/vm times the critical gap 2·gc·vm/(rt·ln(1/hs)), minus 2·gc, is zero. That is, the filled and empty gaps have equal grand potential at this width. -/
theorem grand_potential_difference_vanishes_at_critical_gap (rt vm gc hs : ℝ) (hrt : 0 < rt) (hvm : 0 < vm) (hgc : 0 < gc) (hhs : 0 < hs)
    (hne : rt * log (1 / hs) ≠ 0) :
    rt * log (1 / hs) / vm * (2 * gc * vm / (rt * log (1 / hs))) - 2 * gc = 0 := by
  grind

/-- For hs ≠ 1, the derivative of the inferred molar volume rt·ln(1/hs)/ps with respect to the humidity hs, divided by that volume, is −1/(hs·ln(1/hs)). -/
theorem log_derivative_of_molar_volume_in_humidity (rt ps hs : ℝ) (hrt : 0 < rt) (hps : 0 < ps) (hhs : 0 < hs)
    (hne : rt * log (1 / hs) / ps ≠ 0) (hne1 : hs * log (1 / hs) ≠ 0) :
    deriv (fun hs ↦ rt * log (1 / hs) / ps) hs / (rt * log (1 / hs) / ps) = (-1) / (hs * log (1 / hs)) := by
  have hder : HasDerivAt (fun hs ↦ rt * log (1 / hs) / ps) _ hs :=
    ((((hasDerivAt_const _ 1).fun_div (hasDerivAt_id' _) (by positivity)).log (by positivity)).const_mul rt).div_const ps
  rw [hder.deriv]
  field_simp
  ring

/-- For hs ≠ 1, the derivative of the inferred molar volume rt·ln(1/hs)/ps with respect to the capillary pressure ps, divided by that volume, is −1/ps. -/
theorem log_derivative_of_molar_volume_in_pressure (rt ps hs : ℝ) (hrt : 0 < rt) (hps : 0 < ps) (hhs : 0 < hs)
    (hne : rt * log (1 / hs) / ps ≠ 0) :
    deriv (fun ps ↦ rt * log (1 / hs) / ps) ps / (rt * log (1 / hs) / ps) = (-1) / ps := by
  have hder : HasDerivAt (fun ps ↦ rt * log (1 / hs) / ps) _ ps :=
    (hasDerivAt_const _ (rt * log (1 / hs))).fun_div (hasDerivAt_id' _) (by positivity)
  rw [hder.deriv]
  grind

/-- At fixed critical gap ds, the derivative of the work of separation per area ps·ds with respect to the capillary pressure ps, divided by that work, is 1/ps. -/
theorem log_derivative_of_work_in_pressure (ps ds : ℝ) (hps : 0 < ps) (hds : 0 < ds) :
    deriv (fun ps ↦ ps * ds) ps / (ps * ds) = 1 / ps := by
  have hder : HasDerivAt (fun ps ↦ ps * ds) _ ps :=
    (hasDerivAt_id' _).mul_const ds
  rw [hder.deriv]
  field_simp

/-- At fixed capillary pressure ps, the derivative of the work of separation per area ps·ds with respect to the critical gap ds, divided by that work, is 1/ds. -/
theorem log_derivative_of_work_in_critical_gap (ps ds : ℝ) (hps : 0 < ps) (hds : 0 < ds) :
    deriv (fun ds ↦ ps * ds) ds / (ps * ds) = 1 / ds := by
  have hder : HasDerivAt (fun ds ↦ ps * ds) _ ds :=
    (hasDerivAt_id' _).const_mul ps
  rw [hder.deriv]
  field_simp

end CapillaryPressureAndWorkOfAdhesion
